import Mathlib

/-!
# Threshold voltage and resistive leakage of a floating-gate cell

A conducting floating gate at potential V carries the charge Cs·(V − V_CG) + Q_r. Here Cs is the constant capacitance to the control gate, V_CG the control-gate voltage, and Q_r the charge facing the channel and remaining electrodes. The threshold is the V_CG at which V reaches a fixed read value Vs. The first theorem takes the nonlinear example Q_r = Cr·Vs + Vs³ (cubic coefficient 1), with total floating-gate charge Qs.

In the second, Q_r is linear, Cr is the capacitance to those other electrodes, and κ = Cs/(Cs + Cr) is the coupling ratio. With all electrodes at 0 V, the gate leaks through a resistance Rs. Ws is the programmed threshold shift and δ the threshold loss after time ts. The leakage current κ·(Ws − δ)/Rs equals Cs·dδ/dts. All variables in the theorems, including Qs, are assumed positive.
-/

open Real

namespace ThresholdVoltageAndResistiveLeakageOf

/-- For the example Q_r = Cr·Vs + Vs³ and a positive charge Qs, the threshold V_T = Vs + Q_r/Cs − Qs/Cs satisfies the charge balance Cs·(Vs − V_T) + Q_r = Qs. -/
theorem threshold_formula_satisfies_charge_balance_for_cubic_example (Cs Cr Vs Qs : ℝ) (hCs : 0 < Cs) (hCr : 0 < Cr) (hVs : 0 < Vs) (hQs : 0 < Qs) :
    Cs * (Vs - (Vs + (Cr * Vs + Vs ^ 3) / Cs - Qs / Cs)) + Cr * Vs + Vs ^ 3 = Qs := by
  field_simp
  ring

/-- For the threshold loss δ = Ws·(1 − exp(−ts/(Rs·(Cs + Cr)))), the product Cs·dδ/dts equals κ·Ws·exp(−ts/(Rs·(Cs + Cr)))/Rs, which is the leakage current κ·(Ws − δ)/Rs. -/
theorem exponential_threshold_loss_solves_resistive_leak_equation (Cs Cr ts Rs Ws : ℝ) (hCs : 0 < Cs) (hCr : 0 < Cr) (hts : 0 < ts) (hRs : 0 < Rs)
    (hWs : 0 < Ws) :
    Cs * deriv (fun ts ↦ Ws * (1 - exp ((-ts) / (Rs * (Cs + Cr))))) ts = Cs / (Cs + Cr) * Ws * exp ((-ts) / (Rs * (Cs + Cr))) / Rs := by
  have hder : HasDerivAt (fun ts ↦ Ws * (1 - exp ((-ts) / (Rs * (Cs + Cr))))) _ ts :=
    (((hasDerivAt_id' _).fun_neg.div_const (Rs * (Cs + Cr))).exp.const_sub 1).const_mul Ws
  rw [hder.deriv]
  field_simp

end ThresholdVoltageAndResistiveLeakageOf
